import Mathlib

/-!
# Adatom coverage on a terrace and the speed of a step train

A silicon surface grows by the motion of steps separated by terraces of width ell. Silicon is supplied at Fx layers per unit time. Adatoms diffuse with coefficient D and are removed with lifetime ta. The diffusion length is lm = √(D·ta), so lm²/ta is D. Each step holds the adatom coverage at its equilibrium value nx on both sides. With xi measured from the middle of a terrace, the quasi-static equation D·d²n/dxi² + Fx − n/ta = 0 gives the coverage

n(xi) = Fx·ta − (Fx·ta − nx)·cosh(xi/lm)/cosh(ell/(2·lm)),

which is taken as given here. A step in a uniform train collects equal diffusion fluxes from its two neighbouring terraces, so its speed is −2·D·dn/dxi at the edge xi = ell/2. The net supply is Fx − nx/ta. The parameters ell, lm, ta, Fx and nx are all positive.
-/

open Real

namespace AdatomCoverageOnATerraceAnd

/-- At the terrace edge xi = ell/2, the adatom coverage profile takes the equilibrium value nx. -/
theorem coverage_at_terrace_edge_eq_equilibrium (ell lm ta Fx nx : ℝ) (hell : 0 < ell) (hlm : 0 < lm) (hta : 0 < ta) (hFx : 0 < Fx)
    (hnx : 0 < nx) :
    Fx * ta - (Fx * ta - nx) * cosh (ell / 2 / lm) / cosh (ell / (2 * lm)) = nx := by
  field_simp
  ring

/-- Twice the diffusion flux −D·dn/dxi at the terrace edge xi = ell/2, which is the speed of a step in a uniform train, equals 2·lm·(Fx − nx/ta)·tanh(ell/(2·lm)). -/
theorem twice_edge_flux_eq_tanh_step_speed (ell lm ta Fx nx : ℝ) (hell : 0 < ell) (hlm : 0 < lm) (hta : 0 < ta) (hFx : 0 < Fx)
    (hnx : 0 < nx) :
    (-2) * (lm ^ 2 / ta) * deriv (fun xi ↦ Fx * ta - (Fx * ta - nx) * cosh (xi / lm) / cosh (ell / (2 * lm))) (ell / 2) = 2 * lm * (Fx - nx / ta) * tanh (ell / (2 * lm)) := by
  have hder : HasDerivAt (fun xi ↦ Fx * ta - (Fx * ta - nx) * cosh (xi / lm) / cosh (ell / (2 * lm))) _ (ell / 2) :=
    ((((hasDerivAt_id' _).div_const lm).cosh.const_mul (Fx * ta - nx)).div_const (cosh (ell / (2 * lm)))).const_sub (Fx * ta)
  rw [hder.deriv]
  rw [Real.tanh_eq_sinh_div_cosh]
  field_simp

end AdatomCoverageOnATerraceAnd
